import Mathlib

/-!
# Thermal magnon spin current from a magnet into a metal

A magnetic oxide touches a metal at a different temperature. A magnon mode in small-angle circular precession is weakly damped and shaken by both the magnet's own bath and the metal. The dimensionless damping constants are a0m from the magnet's bath and asp from spin pumping into the metal. Thm and The are the mean energies of an oscillator with the mode's frequency at the temperatures of the magnet's bath and of the metal. The net spin current of the mode, as angular momentum per time, is the pumping term minus the noise torque of the metal.

For a small temperature difference around T, x is the magnon energy divided by k_B T. A mode's contribution to the current has the weight fr = x/(eˣ − 1) if the effective number of classical modes per volume is held fixed, and fu = x²eˣ/(eˣ − 1)², the temperature derivative of its thermal energy divided by k_B, if it is not.
-/

open Real

namespace ThermalMagnonSpinCurrentFromA

/-- The pumping term minus the noise torque of the metal equals the difference of the mean oscillator energies at the two bath temperatures, times twice the product of the two damping constants over their sum. -/
theorem net_spin_current_eq_damping_factor_mul_energy_difference (a0m asp Thm The : ℝ) (ha0m : 0 < a0m) (hasp : 0 < asp) (hThm : 0 < Thm) (hThe : 0 < The) :
    2 * (asp * (a0m * Thm + asp * The) / (a0m + asp) - asp * The) = 2 * a0m * asp / (a0m + asp) * (Thm - The) := by
  field_simp
  ring

/-- The ratio of a magnon mode's full weight to its weight at a fixed effective number of modes is x/(1 − e⁻ˣ), where x is the magnon energy in units of k_B T. -/
theorem full_to_frozen_magnon_weight_ratio (x fr fu : ℝ) (hx : 0 < x) (hne : exp x - 1 ≠ 0) (hne1 : (exp x - 1) ^ 2 ≠ 0)
    (hne2 : fr ≠ 0) (hne3 : 1 - exp (-x) ≠ 0) (efr : fr = x / (exp x - 1))
    (efu : fu = x ^ 2 * exp x / (exp x - 1) ^ 2) :
    fu / fr = x / (1 - exp (-x)) := by
  subst efu efr
  simp only [Real.exp_add, Real.exp_sub, Real.exp_neg]
  field_simp

end ThermalMagnonSpinCurrentFromA
